import Mathlib

/-!
# Coverage and removal rate in the polishing of an oxidised metal film

A flat metal film is polished in a slurry that contains an oxidiser. Bare surface sites react with the oxidiser, and abrasion of a reacted (covered) site carries off its one metal atom and exposes a bare site. Bare metal is not abraded, and reacted metal neither dissolves nor reacts further.

a is the reaction flux in moles of metal per unit bare area and time, proportional to the oxidiser concentration. b is the abrasion flux in moles of metal per unit covered area and time, proportional to pressure times relative speed. Both are constant in time. G is the number of moles of metal sites per unit area, t is the time since the surface was bare, and thT is the covered fraction of the sites at time t. The steady covered fraction is a / (a + b), and J0 = a b / (a + b) is the steady molar removal flux per unit total area.
-/

open Real

namespace CoverageAndRemovalRateInThe

/-- The coverage a / (a + b) · (1 − exp(−(a + b) t / G)) satisfies the balance of covered sites. G times its time derivative equals the gain by reaction of bare sites minus the loss by abrasion of covered sites. -/
theorem coverage_transient_satisfies_site_balance (a b t G thT : ℝ) (ha : 0 < a) (hb : 0 < b) (ht : 0 < t) (hG : 0 < G)
    (ethT : thT = a / (a + b) * (1 - exp ((-(a + b)) * t / G))) :
    G * deriv (fun t ↦ a / (a + b) * (1 - exp ((-(a + b)) * t / G))) t = a * (1 - thT) - b * thT := by
  subst ethT
  have hder : HasDerivAt (fun t ↦ a / (a + b) * (1 - exp ((-(a + b)) * t / G))) _ t :=
    ((((hasDerivAt_id' _).const_mul (-(a + b))).div_const G).exp.const_sub 1).const_mul (a / (a + b))
  rw [hder.deriv]
  field_simp
  ring

/-- The logarithmic sensitivity of the steady removal flux to the reaction flux a, at fixed b, equals the steady bare fraction of the surface. -/
theorem removal_sensitivity_to_reaction_flux_eq_bare_fraction (a b : ℝ) (ha : 0 < a) (hb : 0 < b) :
    a * deriv (fun a ↦ log (a * b / (a + b))) a = 1 - a / (a + b) := by
  have hder : HasDerivAt (fun a ↦ log (a * b / (a + b))) _ a :=
    (((hasDerivAt_id' _).mul_const b).fun_div ((hasDerivAt_id' _).add_const b) (by positivity)).log (by positivity)
  rw [hder.deriv]
  field_simp

/-- The logarithmic sensitivity of the steady removal flux to the abrasion flux b, at fixed a, equals the steady covered fraction of the surface. -/
theorem removal_sensitivity_to_abrasion_flux_eq_coverage (a b : ℝ) (ha : 0 < a) (hb : 0 < b) :
    b * deriv (fun b ↦ log (a * b / (a + b))) b = a / (a + b) := by
  have hder : HasDerivAt (fun b ↦ log (a * b / (a + b))) _ b :=
    (((hasDerivAt_id' _).const_mul a).fun_div ((hasDerivAt_id' _).const_add a) (by positivity)).log (by positivity)
  rw [hder.deriv]
  field_simp
  ring

/-- Doubling the reaction flux a at fixed b multiplies the steady removal flux by 2 / (1 + θ), where θ = a / (a + b) is the steady coverage before the doubling. -/
theorem removal_gain_on_doubling_reaction_flux (a b J0 : ℝ) (ha : 0 < a) (hb : 0 < b) (eJ0 : J0 = a * b / (a + b)) :
    2 * a * b / (2 * a + b) / J0 = 2 / (1 + a / (a + b)) := by
  subst eJ0
  field_simp
  ring

end CoverageAndRemovalRateInThe
